import Mathlib

/-!
# Porosity of a ZnO layer converted into Al₂O₃: the volume balance

Trimethylaluminium converts a ZnO layer into Al₂O₃: 3 ZnO + 2 Al(CH₃)₃ → Al₂O₃ + 3 Zn(CH₃)₂, with both methyl compounds gaseous. The model assumes that the substrate fixes the layer's area, that matter enters and leaves as gas, that each solid has a fixed volume per formula unit, and that the volumes of solids add. Porosity is the fraction of the outer volume holding no solid.

In the theorems, Zs is the solid volume after the reaction divided by the solid volume before it, ls is the layer's final height divided by its initial height, and ps is the initial porosity. The volume balance (1 − φ)·ls = (1 − ps)·Zs gives the final porosity φ = 1 − (1 − ps)·Zs/ls. Thus (1 − ps)·Zs/ls is the final solid fraction 1 − φ, and for a pore-free start φ = 1 − Zs/ls.
-/

open Real

namespace PorosityOfAZnoLayerConverted

/-- For positive Zs, ls and ps, the derivative of the final porosity φ with respect to the height ratio ls, at fixed Zs and ps, is (1 − φ)/ls. -/
theorem porosity_deriv_height_ratio (Zs ls ps : ℝ) (hZs : 0 < Zs) (hls : 0 < ls) (hps : 0 < ps) :
    deriv (fun ls ↦ 1 - (1 - ps) * Zs / ls) ls = (1 - ps) * Zs / ls / ls := by
  have hder : HasDerivAt (fun ls ↦ 1 - (1 - ps) * Zs / ls) _ ls :=
    ((hasDerivAt_const _ ((1 - ps) * Zs)).fun_div (hasDerivAt_id' _) (by positivity)).const_sub 1
  rw [hder.deriv]
  ring

/-- For positive Zs, ls and ps with ps ≠ 1, the derivative of the final porosity φ with respect to the initial porosity ps, at fixed Zs and ls, is (1 − φ)/(1 − ps). -/
theorem porosity_deriv_initial_porosity (Zs ls ps : ℝ) (hZs : 0 < Zs) (hls : 0 < ls) (hps : 0 < ps) (hne : 1 - ps ≠ 0) :
    deriv (fun ps ↦ 1 - (1 - ps) * Zs / ls) ps = (1 - ps) * Zs / ls / (1 - ps) := by
  have hder : HasDerivAt (fun ps ↦ 1 - (1 - ps) * Zs / ls) _ ps :=
    ((((hasDerivAt_id' _).const_sub 1).mul_const Zs).div_const ls).const_sub 1
  rw [hder.deriv]
  field_simp

/-- For positive Zs, ls and ps, the derivative of the final porosity φ with respect to the solid volume ratio Zs, at fixed ls and ps, is −(1 − φ)/Zs. -/
theorem porosity_deriv_solid_volume_ratio (Zs ls ps : ℝ) (hZs : 0 < Zs) (hls : 0 < ls) (hps : 0 < ps) :
    deriv (fun Zs ↦ 1 - (1 - ps) * Zs / ls) Zs = (-((1 - ps) * Zs / ls)) / Zs := by
  have hder : HasDerivAt (fun Zs ↦ 1 - (1 - ps) * Zs / ls) _ Zs :=
    (((hasDerivAt_id' _).const_mul (1 - ps)).div_const ls).const_sub 1
  rw [hder.deriv]
  field_simp

/-- For a pore-free start and positive Zs and ls, the surface recession 1 − ls and the pore volume per area (1 − Zs/ls)·ls, both in units of the initial height, add up to 1 − Zs, whatever the height ratio ls. -/
theorem surface_recession_plus_pore_volume_eq_freed_volume (Zs ls : ℝ) (hZs : 0 < Zs) (hls : 0 < ls) :
    1 - ls + (1 - Zs / ls) * ls = 1 - Zs := by
  field_simp
  ring

end PorosityOfAZnoLayerConverted
